import Mathlib

/-!
# Algebraic steps in the minimax principle for Dirac levels in the gap

A Dirac electron has potential energy V with −ν/r ≤ V ≤ 0, where ν=Zα<1, ħ=m=c=1, and energies are measured from the rest energy. Gap levels follow from maximising the energy quotient over the small component, then minimising over the large one.

The positive reals ph, ch and pa stand in for pointwise values of the large component φ, the small component χ and σ·pφ; vd is −V, and en is the energy E, here taken positive. nut is ν and gt is γ=√(1−ν²), parametrised by tb>0 as nut=2tb/(1+tb²) and gt=(1−tb²)/(1+tb²); physically tb<1. The lower bound γ−1 on the levels comes from expanding a square with coefficient b=ν/(1+γ) and weight w=1+γ+ν/r. r is the distance from the nuclear centre, and x=r/R, where R is the radius of a uniformly charged nucleus, inside which V=−ν(3−x²)/(2R).
-/

open Real

namespace AlgebraicStepsInTheMinimaxPrinciple

/-- For positive real ph, ch, pa, vd and en, with V = −vd and E = en, the integrand of the energy quotient's numerator minus E times that of its denominator equals pa²/(E+2−V) + (V−E)·ph² minus the weighted square (E+2−V)·(ch − pa/(E+2−V))². -/
theorem complete_square_in_small_component (ph ch pa vd en : ℝ) (hph : 0 < ph) (hch : 0 < ch) (hpa : 0 < pa) (hvd : 0 < vd)
    (hen : 0 < en) :
    (-vd) * ph ^ 2 + 2 * pa * ch + ((-vd) - 2) * ch ^ 2 - en * (ph ^ 2 + ch ^ 2) = pa ^ 2 / (en + 2 + vd) + ((-vd) - en) * ph ^ 2 - (en + 2 + vd) * (ch - pa / (en + 2 + vd)) ^ 2 := by
  field_simp
  ring

/-- With ν and γ parametrised by tb > 0 and 1+γ ≠ 0, the coefficient b = ν/(1+γ) equals tb. -/
theorem square_coefficient_eq_parameter (tb gt nut : ℝ) (htb : 0 < tb) (hne : 1 + gt ≠ 0)
    (egt : gt = (1 - tb ^ 2) / (1 + tb ^ 2)) (enut : nut = 2 * tb / (1 + tb ^ 2)) :
    nut / (1 + gt) = tb := by
  subst enut egt
  field_simp
  ring

/-- For b = tb > 0 and ν = 2b/(1+b²), the combination 2b − b²ν equals the coupling ν. -/
theorem coulomb_coefficients_combine_to_coupling (tb nut : ℝ) (htb : 0 < tb) (enut : nut = 2 * tb / (1 + tb ^ 2)) :
    2 * tb - tb ^ 2 * nut = nut := by
  subst enut
  field_simp
  ring

/-- With ν and γ parametrised by b = tb > 0, and for r > 0, b² times the weight 1+γ+ν/r equals the constant 1−γ plus the Coulomb-type term b²ν/r. -/
theorem coefficient_sq_mul_weight_eq_constant_add_coulomb_term (tb r gt nut : ℝ) (htb : 0 < tb) (hr : 0 < r) (egt : gt = (1 - tb ^ 2) / (1 + tb ^ 2))
    (enut : nut = 2 * tb / (1 + tb ^ 2)) :
    tb ^ 2 * (1 + gt + nut / r) = 1 - gt + tb ^ 2 * nut / r := by
  subst enut egt
  field_simp
  ring

/-- For x > 0, the cubic 2 − 3x + x³, which arises in comparing the potential energy inside a uniformly charged sphere with −ν/r, factors as (x−1)²(x+2). -/
theorem uniform_sphere_comparison_cubic_factorisation (x : ℝ) (hx : 0 < x) :
    2 - 3 * x + x ^ 3 = (x - 1) ^ 2 * (x + 2) := by
  ring

end AlgebraicStepsInTheMinimaxPrinciple
